import Mathlib

/-!
# HF concentration gradients at the two faces of a reactant-trapping salt layer

HF converts a porous SiO₂ film to ammonium fluorosilicate in the presence of NH₃. The salt stays on the oxide as a flat layer, and HF diffuses through it to the oxide, where it reacts instantly. On the way, HF is trapped irreversibly at a first-order rate. The concentration profile is treated as stationary at each salt thickness.

The depth z runs from the outer salt surface (z = 0) to the oxide interface (z = b), so b is the thickness of the salt. The loss length s is √(D/k), with D the diffusivity of HF in the salt and k the trapping rate constant. The concentration of mobile HF, in molecules per volume of salt, is q just inside the outer surface and zero at the oxide interface. The stationary profile is q sinh((b − z)/s) / sinh(b/s).
-/

open Real

namespace HfConcentrationGradientsAtTheTwo

/-- At the oxide interface, z = b, the derivative of the stationary HF concentration profile with respect to depth is −q / (s sinh(b/s)). -/
theorem concentration_gradient_at_oxide_interface (b s q : ℝ) (hb : 0 < b) (hs : 0 < s) (hq : 0 < q) :
    deriv (fun z ↦ q * sinh ((b - z) / s) / sinh (b / s)) b = (-q) / (s * sinh (b / s)) := by
  have hder : HasDerivAt (fun z ↦ q * sinh ((b - z) / s) / sinh (b / s)) _ b :=
    ((((hasDerivAt_id' _).const_sub b).div_const s).sinh.const_mul q).div_const (sinh (b / s))
  rw [hder.deriv]
  simp
  ring

/-- At the outer salt surface, z = 0, the derivative of the stationary HF concentration profile with respect to depth is −q cosh(b/s) / (s sinh(b/s)). -/
theorem concentration_gradient_at_outer_surface (b s q : ℝ) (hb : 0 < b) (hs : 0 < s) (hq : 0 < q) :
    deriv (fun z ↦ q * sinh ((b - z) / s) / sinh (b / s)) 0 = (-q) * cosh (b / s) / (s * sinh (b / s)) := by
  have hder : HasDerivAt (fun z ↦ q * sinh ((b - z) / s) / sinh (b / s)) _ 0 :=
    ((((hasDerivAt_id' _).const_sub b).div_const s).sinh.const_mul q).div_const (sinh (b / s))
  rw [hder.deriv]
  ring

end HfConcentrationGradientsAtTheTwo
